import Mathlib

/-!
# Sizing error in a particle counter with a power-law population

A particle counter samples air in which the concentration of particles with diameter above d is proportional to d^(−q), with q > 0. It assigns each particle an indicated diameter d′. The error ln(d′/d) is Gaussian with mean zero and standard deviation w > 0, the same at every diameter. Particles are counted above a threshold diameter D.

In the first and third theorems, t is the logarithmic true size relative to the threshold, ln(d/D). In the second, t is the sizing error ln(d′/d). The exponents in the second and third theorems leave out constant prefactors.
-/

open Real

namespace SizingErrorInAParticleCounter

/-- Minus the derivative of the relative cumulative concentration exp(−q·t) with respect to the logarithmic size t is q·exp(−q·t). This is the concentration per unit of logarithmic size, relative to the true cumulative concentration at the threshold. -/
theorem log_size_density_from_cumulative_concentration (q t : ℝ) (hq : 0 < q) :
    -deriv (fun t ↦ exp ((-q) * t)) t = q * exp ((-q) * t) := by
  have hder : HasDerivAt (fun t ↦ exp ((-q) * t)) _ t :=
    ((hasDerivAt_id' _).const_mul (-q)).exp
  rw [hder.deriv]
  ring

/-- The exponent of the factor exp(q·t) times the Gaussian error density equals the constant q²w²/2 plus the exponent of a Gaussian in the sizing error t, centred at q·w² with standard deviation w. -/
theorem count_weighted_error_exponent_complete_square (q w t : ℝ) (hq : 0 < q) (hw : 0 < w) :
    q * t - t ^ 2 / (2 * w ^ 2) = q ^ 2 * w ^ 2 / 2 - (t - q * w ^ 2) ^ 2 / (2 * w ^ 2) := by
  field_simp
  ring

/-- For particles indicated exactly at the threshold, the exponent of the population density times the Gaussian error density equals the constant q²w²/2 plus the exponent of a Gaussian in the logarithmic true size t, centred at −q·w² with standard deviation w. -/
theorem true_size_exponent_at_threshold_complete_square (q w t : ℝ) (hq : 0 < q) (hw : 0 < w) :
    (-q) * t - t ^ 2 / (2 * w ^ 2) = q ^ 2 * w ^ 2 / 2 - (t + q * w ^ 2) ^ 2 / (2 * w ^ 2) := by
  field_simp
  ring

end SizingErrorInAParticleCounter
